import Mathlib

/-!
# Phase modulation of a vibrating frequency reference

A frequency reference with carrier frequency fc is shaken sinusoidally at frequency fm. Its fractional acceleration sensitivity per g is gm, and am is the peak acceleration in units of standard gravity gn. Its frequency at time tt is assumed to follow the acceleration without delay: f = fc·(1 + gm·am·cos(2π·fm·tt)). The model is one mode whose quadratures obey dX/dtt = −2π·f·Y and dY/dtt = 2π·f·X. The phase, 2π times the time integral of f from zero, is φ = 2π·fc·tt + β·sin(2π·fm·tt), with modulation index β = gm·am·fc/fm. If the reference is moved with peak displacement xi, then am = (2π·fm)²·xi/gn. The quantities fc, fm, gm, am, tt, xi and gn are taken positive.
-/

open Real

namespace PhaseModulationOfAVibratingFrequency

/-- The time derivative of X = cos φ equals −2π·f·Y, where Y = sin φ and f = fc·(1 + gm·am·cos(2π·fm·tt)) is the instantaneous frequency. -/
theorem phase_modulated_quadratures_satisfy_first_equation_of_motion (fc fm gm am tt : ℝ) (hfc : 0 < fc) (hfm : 0 < fm) (hgm : 0 < gm) (ham : 0 < am)
    (htt : 0 < tt) :
    deriv (fun tt ↦ cos (2 * π * fc * tt + gm * am * fc / fm * sin (2 * π * fm * tt))) tt = (-2) * π * fc * (1 + gm * am * cos (2 * π * fm * tt)) * sin (2 * π * fc * tt + gm * am * fc / fm * sin (2 * π * fm * tt)) := by
  have hder : HasDerivAt (fun tt ↦ cos (2 * π * fc * tt + gm * am * fc / fm * sin (2 * π * fm * tt))) _ tt :=
    (((hasDerivAt_id' _).const_mul (2 * π * fc)).fun_add (((hasDerivAt_id' _).const_mul (2 * π * fm)).sin.const_mul (gm * am * fc / fm))).cos
  rw [hder.deriv]
  field_simp

/-- Inserting the peak acceleration am = (2π·fm)²·xi/gn into the modulation index gm·am·fc/fm gives 4π²·gm·fc·fm·xi/gn, which is proportional to the vibration frequency fm at fixed peak displacement xi. -/
theorem modulation_index_at_fixed_displacement (fc fm gm xi gn : ℝ) (hfc : 0 < fc) (hfm : 0 < fm) (hgm : 0 < gm) (hxi : 0 < xi)
    (hgn : 0 < gn) :
    gm * ((2 * π * fm) ^ 2 * xi / gn) * fc / fm = 4 * π ^ 2 * gm * fc * fm * xi / gn := by
  field_simp
  ring

end PhaseModulationOfAVibratingFrequency
